import Mathlib

/-!
# Removing the series oxide from a low-frequency capacitance: sensitivity to the two readings

An Al₂O₃/n-type InGaAs capacitor is held at one gate bias in depletion. The oxide is lossless, and series resistance and leakage are absent. All capacitances are per gate area. Co is the oxide capacitance, and c is the measured low-frequency capacitance of the whole capacitor, which contains the full interface-trap response and no minority-carrier contribution. Removing the series oxide leaves A = (1/c − 1/Co)⁻¹ = Co·c/(Co − c), the sum of the semiconductor capacitance and the interface-trap capacitance. The theorems give the partial derivatives of A with respect to c and Co, which carry errors in these two readings into A to first order. Both assume that Co and c are positive and unequal.
-/

open Real

namespace RemovingTheSeriesOxideFromA

/-- At fixed oxide capacitance Co, the derivative of the oxide-corrected capacitance A = Co·c/(Co − c) with respect to the low-frequency capacitance c is (Co/(Co − c))², that is, (A/c)². -/
theorem oxide_corrected_capacitance_deriv_wrt_low_frequency_capacitance (Co c : ℝ) (hCo : 0 < Co) (hc : 0 < c) (hne : Co - c ≠ 0) :
    deriv (fun c ↦ Co * c / (Co - c)) c = (Co / (Co - c)) ^ 2 := by
  have hder : HasDerivAt (fun c ↦ Co * c / (Co - c)) _ c :=
    ((hasDerivAt_id' _).const_mul Co).fun_div ((hasDerivAt_id' _).const_sub Co) hne
  rw [hder.deriv]
  field_simp
  ring

/-- At fixed low-frequency capacitance c, the derivative of the oxide-corrected capacitance A = Co·c/(Co − c) with respect to the oxide capacitance Co is −(c/(Co − c))², that is, −(A/Co)². -/
theorem oxide_corrected_capacitance_deriv_wrt_oxide_capacitance (Co c : ℝ) (hCo : 0 < Co) (hc : 0 < c) (hne : Co - c ≠ 0) :
    deriv (fun Co ↦ Co * c / (Co - c)) Co = -(c / (Co - c)) ^ 2 := by
  have hder : HasDerivAt (fun Co ↦ Co * c / (Co - c)) _ Co :=
    ((hasDerivAt_id' _).mul_const c).fun_div ((hasDerivAt_id' _).sub_const c) hne
  rw [hder.deriv]
  field_simp
  ring

end RemovingTheSeriesOxideFromA
